import Mathlib

/-!
# Punch-through of the stopper layer under a transistor fin

In an n-channel fin transistor, source (x = 0) and drain (x = Ls) face each other across a uniform p-type punch-through stopper. The model is one-dimensional, with abrupt junctions, Boltzmann holes and the depletion approximation. Source and body are grounded; v is the drain voltage. Ns is the acceptor density, es the permittivity, qs the elementary charge, Vt the thermal voltage k_B·T/qs, nv the effective valence-band density of states, and P the voltage qs·Ns·Ls²/(2·es). The symbol a is the built-in voltage, except in built_in_voltage_log_slope, where it is (E_g+ξ)/qs, with E_g the band gap and ξ the height of the source's Fermi level above its conduction-band edge.

Neutral stopper material survives when Ns exceeds the bound 2·es·(√a+√(a+v))²/(qs·Ls²). Otherwise the stopper is fully depleted, with electrostatic potential ψ(x) = a − (P−v)·x/Ls + P·x²/Ls². These expressions are taken as given.
-/

open Real

namespace PunchThroughOfTheStopperLayer

/-- At zero drain voltage, the doping bound for neutral stopper material reduces to 8·es·a/(qs·Ls²). -/
theorem doping_bound_at_zero_drain_voltage (Ls es qs a : ℝ) (hLs : 0 < Ls) (hes : 0 < es) (hqs : 0 < qs) (ha : 0 < a) :
    2 * es * (√a + √(a + 0)) ^ 2 / (qs * Ls ^ 2) = 8 * es * a / (qs * Ls ^ 2) := by
  grind

/-- At the drain junction, the potential of the fully depleted stopper equals the built-in voltage plus the drain voltage. -/
theorem depleted_potential_at_drain (Ls a v P : ℝ) (hLs : 0 < Ls) (ha : 0 < a) (hv : 0 < v) (hP : 0 < P) :
    a - (P - v) * Ls / Ls + P * Ls ^ 2 / Ls ^ 2 = a + v := by
  field_simp
  ring

/-- The slope of the parabola ψ vanishes at x = Ls·(1 − v/P)/2. -/
theorem depleted_potential_stationary_point (Ls a v P : ℝ) (hLs : 0 < Ls) (ha : 0 < a) (hv : 0 < v) (hP : 0 < P) :
    deriv (fun x ↦ a - (P - v) * x / Ls + P * x ^ 2 / Ls ^ 2) (Ls * (1 - v / P) / 2) + 1 = 1 := by
  have hder : HasDerivAt (fun x ↦ a - (P - v) * x / Ls + P * x ^ 2 / Ls ^ 2) _ (Ls * (1 - v / P) / 2) :=
    ((((hasDerivAt_id' _).const_mul (P - v)).div_const Ls).const_sub a).fun_add ((((hasDerivAt_id' _).fun_pow 2).const_mul P).div_const (Ls ^ 2))
  rw [hder.deriv]
  grind

/-- The source potential a exceeds the value of ψ at x = Ls·(1 − v/P)/2 by (P − v)²/(4P). For v < P, this is the electron barrier of the fully depleted stopper, in volts. -/
theorem potential_drop_from_source_to_stationary_point (Ls a v P : ℝ) (hLs : 0 < Ls) (ha : 0 < a) (hv : 0 < v) (hP : 0 < P) :
    a - (a - (P - v) * (Ls * (1 - v / P) / 2) / Ls + P * (Ls * (1 - v / P) / 2) ^ 2 / Ls ^ 2) = (P - v) ^ 2 / (4 * P) := by
  field_simp
  ring

/-- At fixed P, the derivative of the barrier expression (P − v)²/(4P) with respect to the drain voltage is −(1 − v/P)/2. -/
theorem barrier_slope_with_drain_voltage (v P : ℝ) (hv : 0 < v) (hP : 0 < P) :
    deriv (fun v ↦ (P - v) ^ 2 / (4 * P)) v = (-(1 - v / P)) / 2 := by
  have hder : HasDerivAt (fun v ↦ (P - v) ^ 2 / (4 * P)) _ v :=
    (((hasDerivAt_id' _).const_sub P).fun_pow 2).div_const (4 * P)
  rw [hder.deriv]
  field_simp
  ring

/-- The acceptor density Ns times the derivative of the built-in voltage a − Vt·ln(nv/Ns) with respect to Ns equals the thermal voltage. Here a stands for (E_g + ξ)/qs. -/
theorem built_in_voltage_log_slope (Ns a Vt nv : ℝ) (hNs : 0 < Ns) (ha : 0 < a) (hVt : 0 < Vt) (hnv : 0 < nv) :
    Ns * deriv (fun Ns ↦ a - Vt * log (nv / Ns)) Ns = Vt := by
  have hder : HasDerivAt (fun Ns ↦ a - Vt * log (nv / Ns)) _ Ns :=
    ((((hasDerivAt_const _ nv).fun_div (hasDerivAt_id' _) (by positivity)).log (by positivity)).const_mul Vt).const_sub a
  rw [hder.deriv]
  field_simp
  ring

/-- At the drain junction, the slope of the potential of the fully depleted stopper, which is the magnitude of the field there, equals (P + v)/Ls. -/
theorem depleted_field_magnitude_at_drain (Ls a v P : ℝ) (hLs : 0 < Ls) (ha : 0 < a) (hv : 0 < v) (hP : 0 < P) :
    deriv (fun x ↦ a - (P - v) * x / Ls + P * x ^ 2 / Ls ^ 2) Ls = (P + v) / Ls := by
  have hder : HasDerivAt (fun x ↦ a - (P - v) * x / Ls + P * x ^ 2 / Ls ^ 2) _ Ls :=
    ((((hasDerivAt_id' _).const_mul (P - v)).div_const Ls).const_sub a).fun_add ((((hasDerivAt_id' _).fun_pow 2).const_mul P).div_const (Ls ^ 2))
  rw [hder.deriv]
  field_simp
  ring

end PunchThroughOfTheStopperLayer
